import Mathlib

/-!
# Response of a glass layer on a cooled metal plate to a sinusoidal heat flux

A glass layer of thickness tt and constant conductivity kk is bonded to a liquid-cooled metal plate. Conduction is steady, without internal sources; temperatures are measured from the liquid's. Depth zz and heat flux count positive downward from the glass surface, where a flux harmonic of lateral wavenumber ss enters. The base response ZZ is the ratio of temperature amplitude to flux amplitude at the glass underside. Per unit flux amplitude leaving there, the temperature amplitude solving Laplace's equation is taken as θ(zz) = ZZ·cosh(ss·(tt − zz)) + sinh(ss·(tt − zz))/(kk·ss).

For the plate, with conductivity k_p, thickness d and liquid heat transfer coefficient h_c, set uu = k_p·ss/h_c and tau = tanh(ss·d). Its response P, temperature amplitude over flux amplitude at its top, is taken to satisfy k_p·ss·P = (uu + tau)/(1 + uu·tau). All parameters are positive.
-/

open Real

namespace ResponseOfAGlassLayerOn

/-- At the underside of the glass, zz = tt, the temperature amplitude θ per unit outgoing flux equals the base response ZZ. -/
theorem underside_temperature_eq_base_response (ss kk tt ZZ : ℝ) (hss : 0 < ss) (hkk : 0 < kk) (htt : 0 < tt) (hZZ : 0 < ZZ) :
    ZZ * cosh (ss * (tt - tt)) + sinh (ss * (tt - tt)) / (kk * ss) = ZZ := by
  norm_num

/-- The flux amplitude −kk·θ′(0) entering the glass surface, per unit flux leaving its underside, equals cosh(ss·tt) + kk·ss·ZZ·sinh(ss·tt). -/
theorem surface_flux_per_unit_base_flux (ss kk tt ZZ : ℝ) (hss : 0 < ss) (hkk : 0 < kk) (htt : 0 < tt) (hZZ : 0 < ZZ) :
    (-kk) * deriv (fun zz ↦ ZZ * cosh (ss * (tt - zz)) + sinh (ss * (tt - zz)) / (kk * ss)) 0 = cosh (ss * tt) + kk * ss * ZZ * sinh (ss * tt) := by
  have hder : HasDerivAt (fun zz ↦ ZZ * cosh (ss * (tt - zz)) + sinh (ss * (tt - zz)) / (kk * ss)) _ 0 :=
    ((((hasDerivAt_id' _).const_sub tt).const_mul ss).cosh.const_mul ZZ).fun_add ((((hasDerivAt_id' _).const_sub tt).const_mul ss).sinh.div_const (kk * ss))
  rw [hder.deriv]
  field_simp
  ring

/-- The surface response, the ratio of temperature amplitude to flux amplitude at the top of the glass, can be written as (ZZ + tanh(ss·tt)/(kk·ss))/(1 + kk·ss·ZZ·tanh(ss·tt)). -/
theorem surface_response_tanh_form (ss kk tt ZZ : ℝ) (hss : 0 < ss) (hkk : 0 < kk) (htt : 0 < tt) (hZZ : 0 < ZZ) :
    (ZZ * cosh (ss * tt) + sinh (ss * tt) / (kk * ss)) / (cosh (ss * tt) + kk * ss * ZZ * sinh (ss * tt)) = (ZZ + tanh (ss * tt) / (kk * ss)) / (1 + kk * ss * ZZ * tanh (ss * tt)) := by
  rw [Real.tanh_eq_sinh_div_cosh]
  field_simp

/-- When the base response equals 1/(kk·ss), the surface response also equals 1/(kk·ss), for every glass thickness tt. -/
theorem surface_response_independent_of_thickness_at_crossover (ss kk tt : ℝ) (hss : 0 < ss) (hkk : 0 < kk) (htt : 0 < tt) :
    (1 / (kk * ss) + tanh (ss * tt) / (kk * ss)) / (1 + kk * ss * (1 / (kk * ss)) * tanh (ss * tt)) = 1 / (kk * ss) := by
  rw [Real.tanh_eq_sinh_div_cosh]
  field_simp

/-- The scaled plate response k_p·ss·P minus tau equals uu·(1 − tau²)/(1 + uu·tau). -/
theorem scaled_plate_response_sub_tau (uu tau : ℝ) (huu : 0 < uu) (htau : 0 < tau) :
    (uu + tau) / (1 + uu * tau) - tau = uu * (1 - tau ^ 2) / (1 + uu * tau) := by
  field_simp
  ring

/-- The difference between 1/tau and the scaled plate response, 1/tau − k_p·ss·P, equals (1 − tau²)/(tau·(1 + uu·tau)). -/
theorem inv_tau_sub_scaled_plate_response (uu tau : ℝ) (huu : 0 < uu) (htau : 0 < tau) :
    1 / tau - (uu + tau) / (1 + uu * tau) = (1 - tau ^ 2) / (tau * (1 + uu * tau)) := by
  field_simp
  ring

end ResponseOfAGlassLayerOn
